import Mathlib

/-!
# Vibron parameters of the O–H stretches of water from three levels

The two equivalent O–H bonds of H₂O are described by the U(2) vibron model, without bending or rotation: H = A(G₁²+G₂²−2N²) + λM, with A < 0, O(2) generators G₁, G₂ and Majorana operator M. Energies are wavenumbers above the vibrational ground state. In the theorems, n0 is the boson number N per bond, treated as real, k is 4|A|, l is the coupling λ, and v counts the stretching quanta of one bond. The model's levels, taken as given, are S₁ = k·(n0−1) (one quantum, symmetric under bond exchange), B₁ = k·(n0−1) + 2·l·n0 (one quantum, antisymmetric) and B₂ = 2·k·(n0−2) + 2·l·n0 (two quanta, antisymmetric). Inverting them gives the inferred boson number N = 1 + 2S₁/(S₁+B₁−B₂). The variables x1, x2 and x3 are the values of S₁, B₁ and B₂, respectively.
-/

open Real

namespace VibronParametersOfTheOH

/-- With ωₑ = k·(n0+1) and ωₑxₑ = k, the Morse level ωₑ(v+½) − ωₑxₑ(v+½)², counted from v = 0, equals the one-bond vibron energy k·v·(n0−v). -/
theorem morse_level_above_ground_eq_vibron_level (n0 k v : ℝ) (hn0 : 0 < n0) (hk : 0 < k) (hv : 0 < v) :
    k * (n0 + 1) * (v + 1 / 2) - k * (v + 1 / 2) ^ 2 - k * (n0 + 1) / 2 + k / 4 = k * v * (n0 - v) := by
  ring

/-- For the model's levels, the combination (S₁+B₁−B₂)/2 equals the anharmonicity k, whatever the boson number and the coupling. -/
theorem anharmonicity_from_three_levels (n0 k l : ℝ) (hn0 : 0 < n0) (hk : 0 < k) (hl : 0 < l) :
    (k * (n0 - 1) + k * (n0 - 1) + 2 * l * n0 - 2 * k * (n0 - 2) - 2 * l * n0) / 2 = k := by
  ring

/-- Where S₁+B₁−B₂ ≠ 0, the derivative of the inferred boson number with respect to S₁, at fixed B₁ and B₂, is 2(B₁−B₂)/(S₁+B₁−B₂)². -/
theorem deriv_boson_number_wrt_symmetric_one_quantum_level (x1 x2 x3 : ℝ) (hx1 : 0 < x1) (hx2 : 0 < x2) (hx3 : 0 < x3) (hne : x1 + x2 - x3 ≠ 0)
    (hne1 : (x1 + x2 - x3) ^ 2 ≠ 0) :
    deriv (fun x1 ↦ 1 + 2 * x1 / (x1 + x2 - x3)) x1 = 2 * (x2 - x3) / (x1 + x2 - x3) ^ 2 := by
  have hder : HasDerivAt (fun x1 ↦ 1 + 2 * x1 / (x1 + x2 - x3)) _ x1 :=
    (((hasDerivAt_id' _).const_mul 2).fun_div (((hasDerivAt_id' _).add_const x2).sub_const x3) hne).const_add 1
  rw [hder.deriv]
  ring

/-- Where S₁+B₁−B₂ ≠ 0, the derivative of the inferred boson number with respect to B₁, at fixed S₁ and B₂, is −2S₁/(S₁+B₁−B₂)². -/
theorem deriv_boson_number_wrt_antisymmetric_one_quantum_level (x1 x2 x3 : ℝ) (hx1 : 0 < x1) (hx2 : 0 < x2) (hx3 : 0 < x3) (hne : x1 + x2 - x3 ≠ 0)
    (hne1 : (x1 + x2 - x3) ^ 2 ≠ 0) :
    deriv (fun x2 ↦ 1 + 2 * x1 / (x1 + x2 - x3)) x2 = (-2) * x1 / (x1 + x2 - x3) ^ 2 := by
  have hder : HasDerivAt (fun x2 ↦ 1 + 2 * x1 / (x1 + x2 - x3)) _ x2 :=
    ((hasDerivAt_const _ (2 * x1)).fun_div (((hasDerivAt_id' _).const_add x1).sub_const x3) hne).const_add 1
  rw [hder.deriv]
  ring

/-- Where S₁+B₁−B₂ ≠ 0, the derivative of the inferred boson number with respect to B₂, at fixed S₁ and B₁, is 2S₁/(S₁+B₁−B₂)². -/
theorem deriv_boson_number_wrt_antisymmetric_two_quantum_level (x1 x2 x3 : ℝ) (hx1 : 0 < x1) (hx2 : 0 < x2) (hx3 : 0 < x3) (hne : x1 + x2 - x3 ≠ 0)
    (hne1 : (x1 + x2 - x3) ^ 2 ≠ 0) :
    deriv (fun x3 ↦ 1 + 2 * x1 / (x1 + x2 - x3)) x3 = 2 * x1 / (x1 + x2 - x3) ^ 2 := by
  have hder : HasDerivAt (fun x3 ↦ 1 + 2 * x1 / (x1 + x2 - x3)) _ x3 :=
    ((hasDerivAt_const _ (2 * x1)).fun_div ((hasDerivAt_id' _).const_sub (x1 + x2)) hne).const_add 1
  rw [hder.deriv]
  ring

end VibronParametersOfTheOH
